import Mathlib

/-!
# Pressure rise and wall stress in a heated, sealed, liquid-filled vessel

A liquid fills a sealed elastic vessel and is heated uniformly. aL and aw are the volumetric expansivities of liquid and cavity, kL the liquid's isothermal compressibility, kw the cavity's relative volume increase per unit pressure. Equal volumes give dP/dT = (aL−aw)/(kL+kw).

The vessel is a long closed cylinder with Young's modulus Em, Poisson ratio vv and wall thickness tau times its inner radius; rho is the distance from the axis divided by the inner radius. Hooke's law and Lamé's stresses at gauge pressure p are assumed (tension positive): radial and hoop qp[1∓(1+tau)²/rho²], axial qp, where q = 1/(tau(2+tau)).

With trapped ideal gas (cavity fraction x, partial pressure Pg, temperature T), dP/dT = (GX+gg·GG)/(1+gg). Here κx = (1−x)kL+kw, GX = ((1−x)aL−aw)/κx, gg = x/(κx·Pg), and GG is Pg/T plus the temperature slope of the saturation pressure.
-/

open Real

namespace PressureRiseAndWallStressIn

/-- The slope (aL − aw)/(kL + kw) of the liquid-full vessel equals the liquid's constant-volume slope aL/kL times (1 − aw/aL)/(1 + kw/kL). -/
theorem pressure_slope_in_dimensionless_ratios (aL aw kL kw : ℝ) (haL : 0 < aL) (haw : 0 < aw) (hkL : 0 < kL) (hkw : 0 < kw) :
    (aL - aw) / (kL + kw) = aL / kL * (1 - aw / aL) / (1 + kw / kL) := by
  field_simp

/-- At the bore (rho = 1), Lamé's radial stress divided by the gauge pressure equals −1. -/
theorem radial_stress_at_bore_is_minus_pressure (tau : ℝ) (htau : 0 < tau) :
    (1 - (1 + tau) ^ 2) / (tau * (2 + tau)) = -1 := by
  field_simp
  ring

/-- The hoop strain at the bore, formed from Lamé's stresses by Hooke's law and expressed in units of p/Em, equals 1 + vv + (2 − vv)q. -/
theorem hoop_strain_at_bore (tau vv : ℝ) (htau : 0 < tau) (hvv : 0 < vv) :
    (1 + (1 + tau) ^ 2 - vv * (2 - (1 + tau) ^ 2)) / (tau * (2 + tau)) = 1 + vv + (2 - vv) / (tau * (2 + tau)) := by
  field_simp
  ring

/-- Twice the hoop strain plus the axial strain at the bore, in units of p/Em, equals 2(1 + vv) + (5 − 4vv)q. This sum is Em·kw for the cylinder. -/
theorem cavity_compliance_of_closed_cylinder (tau vv : ℝ) (htau : 0 < tau) (hvv : 0 < vv) :
    (2 * (1 + (1 + tau) ^ 2 - vv * (2 - (1 + tau) ^ 2)) + (1 - 2 * vv)) / (tau * (2 + tau)) = 2 * (1 + vv) + (5 - 4 * vv) / (tau * (2 + tau)) := by
  field_simp
  ring

/-- With GX and GG held fixed, the derivative of the pressure slope (GX + gg·GG)/(1 + gg) with respect to the gas weight gg is −(GX − GG) at gg = 0. -/
theorem pressure_slope_derivative_at_zero_gas_weight (GX GG : ℝ) (hGX : 0 < GX) (hGG : 0 < GG) :
    deriv (fun gg ↦ (GX + gg * GG) / (1 + gg)) 0 = -(GX - GG) := by
  have hder : HasDerivAt (fun gg ↦ (GX + gg * GG) / (1 + gg)) _ 0 :=
    (((hasDerivAt_id' _).mul_const GG).const_add GX).fun_div ((hasDerivAt_id' _).const_add 1) (by positivity)
  rw [hder.deriv]
  ring

/-- Half the sum of the squared differences of Lamé's three stresses, which is the squared von Mises stress, equals 3(1 + tau)⁴/rho⁴ in units of (qp)². -/
theorem von_mises_stress_squared_in_wall (tau rho : ℝ) (htau : 0 < tau) (hrho : 0 < rho) :
    ((1 + (1 + tau) ^ 2 / rho ^ 2 - (1 - (1 + tau) ^ 2 / rho ^ 2)) ^ 2 + (1 + (1 + tau) ^ 2 / rho ^ 2 - 1) ^ 2 + (1 - (1 - (1 + tau) ^ 2 / rho ^ 2)) ^ 2) / 2 = 3 * (1 + tau) ^ 4 / rho ^ 4 := by
  ring

/-- The geometric factor 1/(1 + q) of the pressure at first yield equals 1 − 1/(1 + tau)². -/
theorem yield_pressure_factor_in_wall_ratio (tau : ℝ) (htau : 0 < tau) :
    1 / (1 + 1 / (tau * (2 + tau))) = 1 - 1 / (1 + tau) ^ 2 := by
  field_simp
  ring

/-- With the cylinder's compliance kw = (2(1 + vv) + (5 − 4vv)q)/Em, the total compliance kL + kw times the factor 1/(1 + q) equals (5 − 4vv)/Em + w(kL − 3(1 − 2vv)/Em), where w = 1 − 1/(1 + tau)². -/
theorem total_compliance_times_yield_pressure_factor (kL tau Em vv : ℝ) (hkL : 0 < kL) (htau : 0 < tau) (hEm : 0 < Em) (hvv : 0 < vv) :
    (kL + (2 * (1 + vv) + (5 - 4 * vv) / (tau * (2 + tau))) / Em) / (1 + 1 / (tau * (2 + tau))) = (5 - 4 * vv) / Em + (1 - 1 / (1 + tau) ^ 2) * (kL - 3 * (1 - 2 * vv) / Em) := by
  field_simp
  ring

end PressureRiseAndWallStressIn
